import Mathlib

/-!
# Fresh fraction and utilisation of recirculating polishing slurry

During wafer polishing, slurry collects in a bow wave, a fully mixed pool of constant volume V at the wafer's leading edge. Unused feed enters the pool at volume flow Q, and a volume flow q passes from the pool under the wafer and counts as used from then on. A fraction e of q leaves the pad behind the wafer, and the rest returns to the pool. The surplus Q − e·q spills from the pool and is lost. The total flow through the pool is D = Q + (1 − e)·q.

The unused volume fraction of the pool, and of the slurry going under the wafer, is fi at time zero, ft at time t and fs in the steady state. The steady utilisation us is the volume fraction of the feed that passes under the wafer at least once.
-/

open Real

namespace FreshFractionAndUtilisationOfRecirculating

/-- The exponential approach of the fresh fraction from fi to fs satisfies the balance of unused slurry in the pool. The unused volume changes at the feed rate minus the unused slurry lost under the wafer and in the spill. -/
theorem exponential_fresh_fraction_satisfies_balance (Q q e V t fi D fs ft : ℝ) (hQ : 0 < Q) (hq : 0 < q) (he : 0 < e) (hV : 0 < V)
    (ht : 0 < t) (hfi : 0 < fi) (hne : D ≠ 0) (hne1 : Q + (1 - e) * q ≠ 0)
    (eD : D = Q + (1 - e) * q) (efs : fs = Q / D)
    (eft : ft = fs + (fi - fs) * exp ((-D) * t / V)) :
    V * deriv (fun t ↦ Q / (Q + (1 - e) * q) + (fi - Q / (Q + (1 - e) * q)) * exp ((-(Q + (1 - e) * q)) * t / V)) t = Q - q * ft - (Q - e * q) * ft := by
  subst eft efs eD
  have hder : HasDerivAt (fun t ↦ Q / (Q + (1 - e) * q) + (fi - Q / (Q + (1 - e) * q)) * exp ((-(Q + (1 - e) * q)) * t / V)) _ t :=
    ((((hasDerivAt_id' _).const_mul (-(Q + (1 - e) * q))).div_const V).exp.const_mul (fi - Q / (Q + (1 - e) * q))).const_add (Q / (Q + (1 - e) * q))
  rw [hder.deriv]
  field_simp
  ring

/-- The flow under the wafer, divided by the sum of this flow and the spill, equals the steady utilisation q/D. -/
theorem gap_share_of_pool_outflow_eq_utilisation (Q q e D us : ℝ) (hQ : 0 < Q) (hq : 0 < q) (he : 0 < e) (hne : D ≠ 0)
    (hne1 : q + (Q - e * q) ≠ 0) (eD : D = Q + (1 - e) * q) (eus : us = q / D) :
    q / (q + (Q - e * q)) = us := by
  subst eus eD
  ring

/-- The steady fresh fraction plus (1 − e) times the steady utilisation equals 1. -/
theorem fresh_fraction_add_returned_fraction_mul_utilisation (Q q e D fs us : ℝ) (hQ : 0 < Q) (hq : 0 < q) (he : 0 < e) (hne : D ≠ 0)
    (eD : D = Q + (1 - e) * q) (efs : fs = Q / D) (eus : us = q / D) :
    fs + (1 - e) * us = 1 := by
  subst eus efs eD
  field_simp

/-- The steady fresh fraction minus the discard fraction e equals (1 − e) times the spill flow, divided by the total flow through the pool. -/
theorem fresh_fraction_sub_discard_fraction (Q q e D fs : ℝ) (hQ : 0 < Q) (hq : 0 < q) (he : 0 < e) (hne : D ≠ 0)
    (eD : D = Q + (1 - e) * q) (efs : fs = Q / D) :
    fs - e = (1 - e) * (Q - e * q) / D := by
  subst efs eD
  field_simp
  ring

/-- At fixed q and e, the derivative of the steady fresh fraction with respect to the feed flow Q is (1 − e)·q/D². -/
theorem deriv_fresh_fraction_wrt_feed (Q q e D : ℝ) (hQ : 0 < Q) (hq : 0 < q) (he : 0 < e) (hne : Q + (1 - e) * q ≠ 0)
    (hne1 : D ^ 2 ≠ 0) (eD : D = Q + (1 - e) * q) :
    deriv (fun Q ↦ Q / (Q + (1 - e) * q)) Q = (1 - e) * q / D ^ 2 := by
  subst eD
  have hder : HasDerivAt (fun Q ↦ Q / (Q + (1 - e) * q)) _ Q :=
    (hasDerivAt_id' _).fun_div ((hasDerivAt_id' _).add_const ((1 - e) * q)) hne
  rw [hder.deriv]
  ring

/-- At fixed q and e, the derivative of the steady utilisation with respect to the feed flow Q is −q/D². -/
theorem deriv_utilisation_wrt_feed (Q q e D : ℝ) (hQ : 0 < Q) (hq : 0 < q) (he : 0 < e) (hne : Q + (1 - e) * q ≠ 0)
    (hne1 : D ^ 2 ≠ 0) (eD : D = Q + (1 - e) * q) :
    deriv (fun Q ↦ q / (Q + (1 - e) * q)) Q = (-q) / D ^ 2 := by
  subst eD
  have hder : HasDerivAt (fun Q ↦ q / (Q + (1 - e) * q)) _ Q :=
    (hasDerivAt_const _ q).fun_div ((hasDerivAt_id' _).add_const ((1 - e) * q)) hne
  rw [hder.deriv]
  ring

/-- At fixed Q and q, the derivative of the steady fresh fraction with respect to the discard fraction e is Q·q/D². -/
theorem deriv_fresh_fraction_wrt_discard_fraction (Q q e D : ℝ) (hQ : 0 < Q) (hq : 0 < q) (he : 0 < e) (hne : Q + (1 - e) * q ≠ 0)
    (hne1 : D ^ 2 ≠ 0) (eD : D = Q + (1 - e) * q) :
    deriv (fun e ↦ Q / (Q + (1 - e) * q)) e = Q * q / D ^ 2 := by
  subst eD
  have hder : HasDerivAt (fun e ↦ Q / (Q + (1 - e) * q)) _ e :=
    (hasDerivAt_const _ Q).fun_div ((((hasDerivAt_id' _).const_sub 1).mul_const q).const_add Q) hne
  rw [hder.deriv]
  ring

/-- At fixed Q and q, the derivative of the steady utilisation with respect to the discard fraction e is q²/D². -/
theorem deriv_utilisation_wrt_discard_fraction (Q q e D : ℝ) (hQ : 0 < Q) (hq : 0 < q) (he : 0 < e) (hne : Q + (1 - e) * q ≠ 0)
    (hne1 : D ^ 2 ≠ 0) (eD : D = Q + (1 - e) * q) :
    deriv (fun e ↦ q / (Q + (1 - e) * q)) e = q ^ 2 / D ^ 2 := by
  subst eD
  have hder : HasDerivAt (fun e ↦ q / (Q + (1 - e) * q)) _ e :=
    (hasDerivAt_const _ q).fun_div ((((hasDerivAt_id' _).const_sub 1).mul_const q).const_add Q) hne
  rw [hder.deriv]
  ring

end FreshFractionAndUtilisationOfRecirculating
